import Mathlib

/-!
# Diffusive microloading: leading-order response to a sinusoidal pattern density

Radicals diffuse steadily, with diffusion coefficient Ds and without flow or volume reactions, in the half-space above a partly masked aluminium wafer. Exposed metal consumes them by a first-order reaction with velocity kk. The exposed fraction at position x is r0 + dr·cos(qs·x), with mean r0, amplitude dr and wavenumber qs. All five parameters are positive.

Write ε = dr/r0, ℓ = Ds/(kk·r0), g₁ = 1/(1 + qs·ℓ) and g₂ = 1/(1 + 2·qs·ℓ). The radical density at the surface is n̄·[1 + a₁·cos(qs·x) + a₂·cos(2·qs·x) + …], where n̄ is its mean. The mean consumption flux is kk·r0·n̄·(1 − w). Expanding the diffusion problem in ε gives, to leading order, a₁ = −ε·g₁, a₂ = ε²·g₁·g₂/2 and w = ε²·g₁/2. These expressions are taken as given; the theorems are algebraic identities that rewrite |a₁|, |a₂/a₁| and w in the five original parameters.
-/

open Real

namespace DiffusiveMicroloadingLeadingOrderResponseTo

/-- The first-order magnitude ε·g₁ of the relative modulation of the surface radical density equals kk·dr/(kk·r0 + Ds·qs). -/
theorem linear_modulation_amplitude_in_original_parameters (kk Ds qs r0 dr : ℝ) (hkk : 0 < kk) (hDs : 0 < Ds) (hqs : 0 < qs) (hr0 : 0 < r0)
    (hdr : 0 < dr) :
    dr / r0 * (1 / (1 + qs * Ds / (kk * r0))) = kk * dr / (kk * r0 + Ds * qs) := by
  field_simp

/-- The leading-order second harmonic ε²·g₁·g₂/2 of the surface radical density, divided by the leading-order magnitude ε·g₁ of the fundamental, equals kk·dr/(2·(kk·r0 + 2·Ds·qs)). -/
theorem second_harmonic_to_fundamental_ratio_in_original_parameters (kk Ds qs r0 dr : ℝ) (hkk : 0 < kk) (hDs : 0 < Ds) (hqs : 0 < qs) (hr0 : 0 < r0)
    (hdr : 0 < dr) :
    (dr / r0) ^ 2 * (1 / (1 + qs * Ds / (kk * r0))) * (1 / (1 + 2 * (qs * Ds / (kk * r0)))) / 2 / (dr / r0 * (1 / (1 + qs * Ds / (kk * r0)))) = kk * dr / (2 * (kk * r0 + 2 * Ds * qs)) := by
  field_simp

/-- The leading-order expression ε²·g₁/2 for w, the fraction by which the mean radical consumption falls short of kk·r0·n̄, equals kk·dr²/(2·r0·(kk·r0 + Ds·qs)). -/
theorem mean_consumption_deficit_in_original_parameters (kk Ds qs r0 dr : ℝ) (hkk : 0 < kk) (hDs : 0 < Ds) (hqs : 0 < qs) (hr0 : 0 < r0)
    (hdr : 0 < dr) :
    (dr / r0) ^ 2 * (1 / (1 + qs * Ds / (kk * r0))) / 2 = kk * dr ^ 2 / (2 * r0 * (kk * r0 + Ds * qs)) := by
  field_simp

end DiffusiveMicroloadingLeadingOrderResponseTo
